import Mathlib

/-!
# Elastic strain from grain growth in a columnar film

A film on a rigid substrate consists of square columnar grains, whose side (the wall spacing) grows from g0 to g. The grain boundaries are vertical walls through the full film thickness, in two perpendicular sets. Each wall has the excess volume w per unit area, a length, which appears as an opening normal to the wall and is the same before and after growth. The film keeps its atoms, does not flow or slide, and is free of stress before growth. The substrate holds its in-plane length fixed, and both states are compared at the same temperature. The natural length, which the film would have if released, is proportional to 1/(1 − w/g) at grain side g.

The film is linearly elastic with a free top surface. For an isotropic film, Y is Young's modulus, nu is Poisson's ratio, and i11 and i12 are the stiffnesses C₁₁ and C₁₂.
-/

open Real

namespace ElasticStrainFromGrainGrowthIn

/-- The excess volume fraction of a film with grain side g is 1 − (1 − w/g)². Its derivative with respect to w at w = 0 is 2/g. -/
theorem deriv_excess_volume_fraction_at_zero (g : ℝ) (hg : 0 < g) :
    deriv (fun w ↦ 1 - (1 - w / g) ^ 2) 0 = 2 / g := by
  have hder : HasDerivAt (fun w ↦ 1 - (1 - w / g) ^ 2) _ 0 :=
    ((((hasDerivAt_id' _).div_const g).const_sub 1).fun_pow 2).const_sub 1
  rw [hder.deriv]
  ring

/-- The elastic strain added by grain growth, which is the ratio of the natural lengths before and after growth minus one, equals w(1/g0 − 1/g)/(1 − w/g0). -/
theorem growth_strain_eq (w g0 g : ℝ) (hw : 0 < w) (hg0 : 0 < g0) (hg : 0 < g) (hne : 1 - w / g0 ≠ 0) :
    (1 - w / g) / (1 - w / g0) - 1 = w * (1 / g0 - 1 / g) / (1 - w / g0) := by
  grind

/-- The derivative of the added elastic strain with respect to w, taken at w = 0, is 1/g0 − 1/g. -/
theorem deriv_growth_strain_at_zero (g0 g : ℝ) (hg0 : 0 < g0) (hg : 0 < g) (hne : 1 - 0 / g0 ≠ 0) :
    deriv (fun w ↦ (1 - w / g) / (1 - w / g0) - 1) 0 = 1 / g0 - 1 / g := by
  have hder : HasDerivAt (fun w ↦ (1 - w / g) / (1 - w / g0) - 1) _ 0 :=
    ((((hasDerivAt_id' _).div_const g).const_sub 1).fun_div (((hasDerivAt_id' _).div_const g0).const_sub 1) (by positivity)).sub_const 1
  rw [hder.deriv]
  ring

/-- With the stiffnesses of an isotropic material, the biaxial modulus formula for a (001) film of a cubic crystal, C₁₁ + C₁₂ − 2C₁₂²/C₁₁, gives Y/(1 − nu). -/
theorem biaxial_modulus_001_of_isotropic (Y nu i11 i12 : ℝ) (hY : 0 < Y) (hnu : 0 < nu) (hne : (1 + nu) * (1 - 2 * nu) ≠ 0)
    (hne1 : i11 ≠ 0) (hne2 : 1 - nu ≠ 0)
    (ei11 : i11 = Y * (1 - nu) / ((1 + nu) * (1 - 2 * nu)))
    (ei12 : i12 = Y * nu / ((1 + nu) * (1 - 2 * nu))) :
    i11 + i12 - 2 * i12 ^ 2 / i11 = Y / (1 - nu) := by
  subst ei12 ei11
  grind

end ElasticStrainFromGrainGrowthIn
